import Mathlib

/-!
# Oxygen scavenging from a SiO₂ interlayer by a metal cap on HfO₂

A metal cap M on a HfO₂/SiO₂/Si stack takes oxygen from the SiO₂ interlayer, while the HfO₂ stays unchanged. All solid phases are pure and have fixed composition; temperature and pressure are constant.

gO, gSil, gM and gX are the Gibbs energies per formula unit of SiO₂, Si, M and the cap oxide MₓO_y, with xs = x and ys = y. Oxygen chemical potentials are per O atom.

For a cap with two successive oxides, ga, gb and gd are the Gibbs energies per metal atom of the metal, the first and the second oxide; r1 and r2 are the oxides' O atoms per metal atom.

w1 is the initial interlayer thickness, D1 the thickness removed and L the HfO₂ thickness. eS, eH and eC are the permittivities of SiO₂, HfO₂ and an insulating cap oxide; n1 and n2 are the O atoms per volume of SiO₂ and cap oxide.
-/

open Real

namespace OxygenScavengingFromASioInterlayer

/-- Twice the difference between the oxygen chemical potential set by Si/SiO₂ and that set by M/MₓO_y equals the Gibbs energy change of Si + (2/y) MₓO_y → SiO₂ + (2x/y) M, per formula unit of SiO₂. -/
theorem twice_oxygen_potential_difference_eq_reaction_gibbs_energy (gO gSil gM gX xs ys : ℝ) (hgO : 0 < gO) (hgSil : 0 < gSil) (hgM : 0 < gM) (hgX : 0 < gX)
    (hxs : 0 < xs) (hys : 0 < ys) :
    2 * ((gO - gSil) / 2 - (gX - xs * gM) / ys) = gO + 2 * xs / ys * gM - gSil - 2 / ys * gX := by
  ring

/-- The mean of the oxygen chemical potentials of the two oxidation steps, weighted by the oxygen taken up in each, equals the Gibbs energy difference between the second oxide and the metal per O atom taken up. -/
theorem mean_oxygen_potential_of_two_oxidation_steps (r1 r2 ga gb gd : ℝ) (hr1 : 0 < r1) (hr2 : 0 < r2) (hga : 0 < ga) (hgb : 0 < gb)
    (hgd : 0 < gd) (hne : r2 - r1 ≠ 0) :
    (r1 * ((gb - ga) / r1) + (r2 - r1) * ((gd - gb) / (r2 - r1))) / r2 = (gd - ga) / r2 := by
  field_simp
  ring

/-- When the oxygen from a removed SiO₂ thickness D1 forms an insulating cap oxide in series with the stack, the equivalent oxide thickness falls by D1 · (1 − eS · n1 / (eC · n2)). -/
theorem eot_reduction_with_insulating_cap_oxide (L w1 D1 eS eH eC n1 n2 : ℝ) (hL : 0 < L) (hw1 : 0 < w1) (hD1 : 0 < D1) (heS : 0 < eS)
    (heH : 0 < eH) (heC : 0 < eC) (hn1 : 0 < n1) (hn2 : 0 < n2) :
    eS * (w1 / eS + L / eH) - eS * ((w1 - D1) / eS + L / eH + n1 * D1 / n2 / eC) = D1 * (1 - eS * n1 / (eC * n2)) := by
  field_simp
  ring

end OxygenScavengingFromASioInterlayer
